import Mathlib

/-!
# Phonon suppression in a transient thermal grating

A thermal grating of wavenumber q decays in a homogeneous, isotropic crystal. A group of phonons with mean free path Λ, speed v, relaxation time τ and heat capacity C per unit volume relaxes towards an isotropic distribution at the local temperature of a diffusive reservoir. All amplitudes decay as exp(−γt), with 0 < γτ < 1.

In the theorems, x = qΛ and sv = γτ. The group's energy density amplitude, divided by its value at equilibrium with the reservoir, is arctan(x/(1 − sv))/x. The suppression function S(x) = (3/x²)(1 − arctan(x)/x) multiplies the group's diffusive conductivity CvΛ/3 in the quasi-static exchange with the reservoir. The suppressed conductivity, in units of Cv/q, is f(x) = (1 − arctan(x)/x)/x.
-/

open Real

namespace PhononSuppressionInATransientThermal

/-- The derivative of the energy amplitude ratio arctan(x/(1 − sv))/x with respect to sv, at fixed x, is 1/((1 − sv)² + x²). -/
theorem deriv_energy_amplitude_ratio_wrt_scaled_decay_rate (x sv : ℝ) (hx : 0 < x) (hsv : 0 < sv) (hne : 1 - sv ≠ 0)
    (hne1 : (1 - sv) ^ 2 + x ^ 2 ≠ 0) :
    deriv (fun sv ↦ arctan (x / (1 - sv)) / x) sv = 1 / ((1 - sv) ^ 2 + x ^ 2) := by
  have hder : HasDerivAt (fun sv ↦ arctan (x / (1 - sv)) / x) _ sv :=
    ((hasDerivAt_const _ x).fun_div ((hasDerivAt_id' _).const_sub 1) hne).arctan.div_const x
  rw [hder.deriv]
  field_simp
  ring

/-- The derivative of the scaled suppressed conductivity f(x) with respect to x is (2 arctan(x) − x − x/(1 + x²))/x³ for positive x. -/
theorem deriv_scaled_suppressed_conductivity_wrt_x (x : ℝ) (hx : 0 < x) :
    deriv (fun x ↦ (1 - arctan x / x) / x) x = (2 * arctan x - x - x / (1 + x ^ 2)) / x ^ 3 := by
  have hder : HasDerivAt (fun x ↦ (1 - arctan x / x) / x) _ x :=
    (((hasDerivAt_id' _).arctan.fun_div (hasDerivAt_id' _) (by positivity)).const_sub 1).fun_div (hasDerivAt_id' _) (by positivity)
  rw [hder.deriv]
  field_simp
  ring

/-- The numerator 2 arctan(x) − x − x/(1 + x²) in the slope of the scaled suppressed conductivity has the derivative x²(1 − x²)/(1 + x²)² with respect to x, for positive x. -/
theorem deriv_numerator_of_suppressed_conductivity_slope (x : ℝ) (hx : 0 < x) :
    deriv (fun x ↦ 2 * arctan x - x - x / (1 + x ^ 2)) x = x ^ 2 * (1 - x ^ 2) / (1 + x ^ 2) ^ 2 := by
  have hder : HasDerivAt (fun x ↦ 2 * arctan x - x - x / (1 + x ^ 2)) _ x :=
    (((hasDerivAt_id' _).arctan.const_mul 2).fun_sub (hasDerivAt_id' _)).fun_sub ((hasDerivAt_id' _).fun_div (((hasDerivAt_id' _).fun_pow 2).const_add 1) (by positivity))
  rw [hder.deriv]
  field_simp
  ring

/-- The negative derivative of the suppression function S(x) with respect to x is 6/x³ + 3/(x³(1 + x²)) − 9 arctan(x)/x⁴ for positive x. -/
theorem neg_deriv_suppression_function_wrt_x (x : ℝ) (hx : 0 < x) :
    -deriv (fun x ↦ 3 / x ^ 2 * (1 - arctan x / x)) x = 6 / x ^ 3 + 3 / (x ^ 3 * (1 + x ^ 2)) - 9 * arctan x / x ^ 4 := by
  have hder : HasDerivAt (fun x ↦ 3 / x ^ 2 * (1 - arctan x / x)) _ x :=
    ((hasDerivAt_const _ 3).fun_div ((hasDerivAt_id' _).fun_pow 2) (by positivity)).fun_mul (((hasDerivAt_id' _).arctan.fun_div (hasDerivAt_id' _) (by positivity)).const_sub 1)
  rw [hder.deriv]
  field_simp
  ring

end PhononSuppressionInATransientThermal
